import Mathlib

/-!
# Critical thickness of a strained layer: energy of a dislocation pair

Two parallel dislocations with opposite Burgers vectors of length bs lie on the two interfaces of a coherently strained layer. The medium is infinite and isotropic, with shear modulus Gs and Poisson ratio nus. th is the angle between Burgers vector and line; cls is the cosine of the angle between the Burgers vector and the direction in the interface perpendicular to the lines. At distance s in their glide plane, the lines attract with force As/s per unit length. Ms is the biaxial modulus, fs the misfit, and es the magnitude of the in-plane strain. With u = thickness/bs and ks = As/(Ms·bs²·es·cls), the pair's energy per unit length, relative to the coherent state, is As·(log u + 1 − u/ks); the 1 is a core convention. At the critical thickness this energy vanishes, so ks = u/(log u + 1).
-/

open Real

namespace CriticalThicknessOfAStrainedLayer

/-- With the isotropic expressions for As and Ms, the ratio As/(Ms·bs²·es·cls) of the dislocation energy scale to the work scale equals (1 − nus·cos²th)/(4π·es·(1 + nus)·cls), which contains neither the shear modulus nor the Burgers vector length. -/
theorem energy_scale_ratio_eq (Gs bs es cls nus th As Ms : ℝ) (hGs : 0 < Gs) (hbs : 0 < bs) (hes : 0 < es)
    (hcls : 0 < cls) (hnus : 0 < nus) (hth : 0 < th) (hne : 2 * π * (1 - nus) ≠ 0)
    (hne1 : 1 - nus ≠ 0) (hne2 : Ms * bs ^ 2 * es * cls ≠ 0)
    (eAs : As = Gs * bs ^ 2 * (1 - nus * (cos th) ^ 2) / (2 * π * (1 - nus)))
    (eMs : Ms = 2 * Gs * (1 + nus) / (1 - nus)) :
    As / (Ms * bs ^ 2 * es * cls) = (1 - nus * (cos th) ^ 2) / (4 * π * es * (1 + nus) * cls) := by
  subst eMs eAs
  field_simp
  ring

/-- For a strain of magnitude fs/2, as in a free-standing multilayer of equally thick layers, the ratio of the two energy scales equals (1 − nus·cos²th)/(2π·fs·(1 + nus)·cls). -/
theorem energy_scale_ratio_multilayer (Gs bs fs cls nus th As Ms : ℝ) (hGs : 0 < Gs) (hbs : 0 < bs) (hfs : 0 < fs)
    (hcls : 0 < cls) (hnus : 0 < nus) (hth : 0 < th) (hne : 2 * π * (1 - nus) ≠ 0)
    (hne1 : 1 - nus ≠ 0) (hne2 : Ms * bs ^ 2 * (fs / 2) * cls ≠ 0)
    (eAs : As = Gs * bs ^ 2 * (1 - nus * (cos th) ^ 2) / (2 * π * (1 - nus)))
    (eMs : Ms = 2 * Gs * (1 + nus) / (1 - nus)) :
    As / (Ms * bs ^ 2 * (fs / 2) * cls) = (1 - nus * (cos th) ^ 2) / (2 * π * fs * (1 + nus) * cls) := by
  subst eMs eAs
  field_simp

/-- The pair energy in units of As, log u + 1 − u/ks, has zero derivative with respect to the reduced thickness u at u = ks. -/
theorem pair_energy_stationary_at_ks (ks : ℝ) (hks : 0 < ks) :
    deriv (fun u ↦ log u + 1 - u / ks) ks = 0 := by
  have hder : HasDerivAt (fun u ↦ log u + 1 - u / ks) _ ks :=
    (((hasDerivAt_id' _).log (by positivity)).add_const 1).fun_sub ((hasDerivAt_id' _).div_const ks)
  rw [hder.deriv]
  ring

/-- At the reduced thickness u = ks, the pair energy in units of As equals log ks. -/
theorem pair_energy_at_ks_eq_log_ks (ks : ℝ) (hks : 0 < ks) :
    log ks + 1 - ks / ks = log ks := by
  field_simp
  ring

/-- The function u/(log u + 1), the value of ks at which the pair energy vanishes for reduced thickness u, has derivative log u/(log u + 1)² with respect to u, for u > 0 and log u + 1 ≠ 0. -/
theorem deriv_critical_ratio_wrt_reduced_thickness (u : ℝ) (hu : 0 < u) (hne : log u + 1 ≠ 0) (hne1 : (log u + 1) ^ 2 ≠ 0) :
    deriv (fun u ↦ u / (log u + 1)) u = log u / (log u + 1) ^ 2 := by
  have hder : HasDerivAt (fun u ↦ u / (log u + 1)) _ u :=
    (hasDerivAt_id' _).fun_div (((hasDerivAt_id' _).log (by positivity)).add_const 1) hne
  rw [hder.deriv]
  field_simp
  ring

end CriticalThicknessOfAStrainedLayer
